import Mathlib

/-!
# Fourth moments of the scattering matrix of a chaotic cavity with spin-orbit coupling

A chaotic cavity with spin-orbit coupling scatters electrons coherently between its leads. Its scattering matrix S belongs to the circular symplectic ensemble, and D is the total number of channels, with both spin states counted. The matrix A = SJ, with J = 1 ⊗ iσ_y, is unitary and antisymmetric. Each of its off-diagonal elements has the mean squared modulus 1/(D − 1).

For four different single-state indices 1, 2, 3, 4, the fourth moments are pD = ⟨|A₁₂|⁴⟩, qD = ⟨|A₁₂|²|A₁₃|²⟩ and rD = ⟨|A₁₂|²|A₃₄|²⟩, where ⟨…⟩ is the ensemble average. Their closed forms in D enter as hypotheses, with D positive and the denominators nonzero.
-/

open Real

namespace FourthMomentsOfTheScatteringMatrix

/-- The closed forms of pD and qD satisfy the relation obtained by multiplying the normalization of a row of A by the squared modulus of one of its own off-diagonal elements and averaging. -/
theorem moments_satisfy_row_sum_with_own_element (D pD qD : ℝ) (hD : 0 < D) (hne : D * (D - 1) ≠ 0) (hne1 : D - 1 ≠ 0)
    (epD : pD = 2 / (D * (D - 1))) (eqD : qD = 1 / (D * (D - 1))) :
    pD + (D - 2) * qD = 1 / (D - 1) := by
  subst eqD epD
  field_simp
  ring

/-- The closed forms of qD and rD satisfy the relation obtained by multiplying the normalization of row 1 of A by |A₃₄|² and averaging. -/
theorem moments_satisfy_row_sum_with_outside_element (D qD rD : ℝ) (hD : 0 < D) (hne : D * (D - 1) ≠ 0) (hne1 : D * (D - 1) * (D - 3) ≠ 0)
    (hne2 : D - 1 ≠ 0) (eqD : qD = 1 / (D * (D - 1)))
    (erD : rD = (D - 2) / (D * (D - 1) * (D - 3))) :
    2 * qD + (D - 3) * rD = 1 / (D - 1) := by
  subst erD eqD
  grind

end FourthMomentsOfTheScatteringMatrix
